import Mathlib

/-!
# Jacobi reduced masses for two bosons and a third atom

In three-body recombination in a gas at unitarity, two identical bosons A collide with an atom B. Ma is the mass of each A atom and Mb is the mass of the B atom; both are positive. The relative motion is described by two Jacobi vectors. The first joins one A atom to B and has the reduced mass μ = Ma·Mb/(Ma + Mb). The second joins the centre of mass of that pair to the other A atom and has the reduced mass ν = Ma·(Ma + Mb)/(2·Ma + Mb). The three-body mass is defined by μ₃ = √(μν). The angle φ between 0 and π/2, which enters the A–B contact condition through the exchange of the two bosons, is defined by sin φ = Ma/(Ma + Mb). The theorems are algebraic identities for μ and ν, written out in Ma and Mb.
-/

open Real

namespace JacobiReducedMassesForTwoBosons

/-- The ratio μ/ν of the two Jacobi reduced masses equals 1 − (Ma/(Ma + Mb))², which is 1 − sin²φ. -/
theorem reduced_mass_ratio_eq_one_sub_mass_fraction_sq (Ma Mb : ℝ) (hMa : 0 < Ma) (hMb : 0 < Mb) :
    Ma * Mb / (Ma + Mb) / (Ma * (Ma + Mb) / (2 * Ma + Mb)) = 1 - (Ma / (Ma + Mb)) ^ 2 := by
  field_simp
  ring

/-- The product μν of the two Jacobi reduced masses, which is the square of the three-body mass μ₃, equals Ma²·Mb/(2·Ma + Mb). -/
theorem reduced_mass_product_eq (Ma Mb : ℝ) (hMa : 0 < Ma) (hMb : 0 < Mb) :
    Ma * Mb / (Ma + Mb) * (Ma * (Ma + Mb) / (2 * Ma + Mb)) = Ma ^ 2 * Mb / (2 * Ma + Mb) := by
  field_simp

end JacobiReducedMassesForTwoBosons
